import Mathlib

/-!
# Saturated current of a square-law memory cell with source resistance

A memory cell in saturation (steady state, gradual channel, constant mobility, no body effect) has its source joined to a grounded strap through a resistance R > 0 carrying only its current. U > 0 is the overdrive: gate voltage, measured from the strap, minus threshold voltage. The gain k > 0 is defined by the square law I = (k/2)(U − IR)². The root with IR < U,

I = (1 + kRU − √(1 + 2kRU))/(kR²),

is taken as given here.

With the dimensionless product z = kRU, the fraction of the overdrive across the resistor is IR/U = (1 + z − √(1 + 2z))/z. The current relative to its value without resistance, kU²/2, is f = 4/(1 + √(1 + 2z))². The variable p stands for 1 + √(1 + 2z), so f = 4/p² and z = p(p − 2)/2.
-/

open Real

namespace SaturatedCurrentOfASquareLaw

/-- For z > 0, the fraction f = 4/(1 + √(1 + 2z))² of the current that remains with source resistance also equals 2/(1 + z + √(1 + 2z)). -/
theorem current_fraction_two_forms (z : ℝ) (hz : 0 < z) :
    4 / (1 + √(1 + 2 * z)) ^ 2 = 2 / (1 + z + √(1 + 2 * z)) := by
  grind

/-- For z > 0, the fraction IR/U of the overdrive that falls across the resistor equals (√(1 + 2z) − 1)/(√(1 + 2z) + 1). -/
theorem resistor_voltage_fraction_eq (z : ℝ) (hz : 0 < z) :
    (1 + z - √(1 + 2 * z)) / z = (√(1 + 2 * z) - 1) / (√(1 + 2 * z) + 1) := by
  grind

/-- The difference f − (1 − z) between the current fraction and its linear estimate, written in p as 4/p² − 1 + p(p − 2)/2, equals (p − 2)(p³ − 2p − 4)/(2p²) for p > 0. -/
theorem current_fraction_minus_linear_estimate_eq (p : ℝ) (hp : 0 < p) :
    4 / p ^ 2 - 1 + p * (p - 2) / 2 = (p - 2) * (p ^ 3 - 2 * p - 4) / (2 * p ^ 2) := by
  field_simp
  ring

/-- For p > 0, the cubic p³ − 2p − 4 that appears in f − (1 − z) factorizes as (p − 2)(p² + 2p + 2). -/
theorem linear_estimate_error_cubic_factorization (p : ℝ) (hp : 0 < p) :
    p ^ 3 - 2 * p - 4 = (p - 2) * (p ^ 2 + 2 * p + 2) := by
  ring

/-- For z > 0, the fraction 1 − IR/U of the overdrive that is left for the cell equals 2/(1 + √(1 + 2z)). -/
theorem internal_overdrive_fraction_eq (z : ℝ) (hz : 0 < z) :
    1 - (1 + z - √(1 + 2 * z)) / z = 2 / (1 + √(1 + 2 * z)) := by
  grind

/-- For positive k, U and R, the transconductance, the derivative of the current I with respect to U at fixed k and R, equals (1 − 1/√(1 + 2kRU))/R. -/
theorem transconductance_with_source_resistance (k U R : ℝ) (hk : 0 < k) (hU : 0 < U) (hR : 0 < R) :
    deriv (fun U ↦ (1 + k * R * U - √(1 + 2 * k * R * U)) / (k * R ^ 2)) U = (1 - 1 / √(1 + 2 * k * R * U)) / R := by
  have hder : HasDerivAt (fun U ↦ (1 + k * R * U - √(1 + 2 * k * R * U)) / (k * R ^ 2)) _ U :=
    ((((hasDerivAt_id' _).const_mul (k * R)).const_add 1).fun_sub ((((hasDerivAt_id' _).const_mul (2 * k * R)).const_add 1).sqrt (by positivity))).div_const (k * R ^ 2)
  rw [hder.deriv]
  field_simp

end SaturatedCurrentOfASquareLaw
